import Mathlib

/-!
# The Moshinsky atom: natural orbitals, entropy and energies

Two spin-½ fermions in an isotropic three-dimensional harmonic trap interact through the potential ½·Ks·|r₁−r₂|², with Ks > −1/2, in oscillator units. The following is taken as given. The relative motion has frequency Ws = √(1+2Ks). The singlet ground state has density proportional to exp(−bs·r²), where bs = 2Ws/(1+Ws) is the Kohn–Sham frequency. Along one Cartesian direction, with particle coordinates u and v, the wave function is proportional to exp[−(1+Ws)(u²+v²)/4 + (Ws−1)uv/2]. Mehler's formula expands it in products φₖ(u)φₖ(v) with coefficients proportional to tsᵏ, where ts = (Om−1)/(Om+1). The natural orbitals φₖ are oscillator eigenfunctions of frequency Om = √Ws. Their occupations per dimension are (1−xs)·xsᵏ, with ratio xs = ts². For Ks > 0, the Müller density-matrix functional is minimised by the projector on the oscillator ground state of frequency √(1+Ks).
-/

open Real

namespace TheMoshinskyAtomNaturalOrbitalsEntropy

/-- For Ws = Om² and ts = (Om−1)/(Om+1), the coefficient Om(1+ts²)/(1−ts²) of −(u²+v²)/2 in the exponent of Mehler's formula equals its ground-state value (1+Ws)/2. -/
theorem mehler_square_coefficient_matches_ground_state (Om Ws ts : ℝ) (hOm : 0 < Om) (hne : 1 - ts ^ 2 ≠ 0) (eWs : Ws = Om ^ 2)
    (ets : ts = (Om - 1) / (Om + 1)) :
    Om * (1 + ts ^ 2) / (1 - ts ^ 2) = (1 + Ws) / 2 := by
  subst ets eWs
  grind

/-- For Ws = Om² and ts = (Om−1)/(Om+1), the coefficient 2·Om·ts/(1−ts²) of uv in the exponent of Mehler's formula equals its ground-state value (Ws−1)/2. -/
theorem mehler_cross_coefficient_matches_ground_state (Om Ws ts : ℝ) (hOm : 0 < Om) (hne : 1 - ts ^ 2 ≠ 0) (eWs : Ws = Om ^ 2)
    (ets : ts = (Om - 1) / (Om + 1)) :
    2 * Om * ts / (1 - ts ^ 2) = (Ws - 1) / 2 := by
  subst ets eWs
  grind

/-- Replacing the natural-orbital frequency Om by 1/Om turns the expansion parameter ts into −ts. -/
theorem inverse_frequency_flips_mehler_parameter (Om ts : ℝ) (hOm : 0 < Om) (ets : ts = (Om - 1) / (Om + 1)) :
    (1 / Om - 1) / (1 / Om + 1) = -ts := by
  subst ets
  field_simp
  ring

/-- For the coupling K′ = −Ks/(1+2Ks), the squared relative frequency 1+2K′ equals 1/Ws². -/
theorem dual_coupling_inverts_squared_relative_frequency (Om Ws Ks : ℝ) (hOm : 0 < Om) (hne : 1 + 2 * Ks ≠ 0) (eWs : Ws = Om ^ 2)
    (eKs : Ks = (Ws ^ 2 - 1) / 2) :
    1 - 2 * Ks / (1 + 2 * Ks) = 1 / Ws ^ 2 := by
  subst eKs eWs
  field_simp
  ring

/-- The expression −ln(1−xs) − xs·ln(xs)/(1−xs), which is the entropy per dimension for 0 < xs < 1, has the derivative −ln(xs)/(1−xs)² with respect to xs. -/
theorem entropy_derivative_in_occupation_ratio (xs : ℝ) (hxs : 0 < xs) (hne : 1 - xs ≠ 0) (hne1 : (1 - xs) ^ 2 ≠ 0) :
    deriv (fun xs ↦ (-log (1 - xs)) - xs * log xs / (1 - xs)) xs = (-log xs) / (1 - xs) ^ 2 := by
  have hder : HasDerivAt (fun xs ↦ (-log (1 - xs)) - xs * log xs / (1 - xs)) _ xs :=
    (((hasDerivAt_id' _).const_sub 1).log hne).fun_neg.fun_sub (((hasDerivAt_id' _).fun_mul ((hasDerivAt_id' _).log (by positivity))).fun_div ((hasDerivAt_id' _).const_sub 1) hne)
  rw [hder.deriv]
  field_simp
  ring

/-- The kinetic energy 3(1+Ws)/4, the trap energy 3/(2bs) and the interaction energy 3Ks/(2Ws) add up to the ground-state energy 3(1+Ws)/2. -/
theorem kinetic_trap_and_interaction_energies_sum_to_ground_energy (Om Ws Ks bs : ℝ) (hOm : 0 < Om) (eWs : Ws = Om ^ 2) (eKs : Ks = (Ws ^ 2 - 1) / 2)
    (ebs : bs = 2 * Ws / (1 + Ws)) :
    3 * (1 + Ws) / 4 + 3 / (2 * bs) + 3 * Ks / (2 * Ws) = 3 * (1 + Ws) / 2 := by
  subst ebs eKs eWs
  field_simp
  ring

/-- The difference 4(1+Ks) − (1+Ws)² equals (Ws−1)². For Ks > 0, this is four times the difference between the squares of the Müller minimiser's frequency √(1+Ks) and the mean (1+Ws)/2 of the trap and relative frequencies. -/
theorem mueller_and_mean_frequency_squared_difference (Om Ws Ks : ℝ) (hOm : 0 < Om) (eWs : Ws = Om ^ 2) (eKs : Ks = (Ws ^ 2 - 1) / 2) :
    4 * (1 + Ks) - (1 + Ws) ^ 2 = (Ws - 1) ^ 2 := by
  subst eKs eWs
  ring

/-- The mean (1+Ws)/2 of the trap and relative frequencies, minus the Kohn–Sham frequency bs, equals (Ws−1)²/(2(1+Ws)). -/
theorem mean_frequency_minus_kohn_sham_frequency (Om Ws bs : ℝ) (hOm : 0 < Om) (eWs : Ws = Om ^ 2) (ebs : bs = 2 * Ws / (1 + Ws)) :
    (1 + Ws) / 2 - bs = (Ws - 1) ^ 2 / (2 * (1 + Ws)) := by
  subst ebs eWs
  field_simp
  ring

end TheMoshinskyAtomNaturalOrbitalsEntropy
